import Mathlib

/-!
# Fluctuations of the free-electron number in a partly frozen-out semiconductor

A uniform, neutral semiconductor volume contains donors, acceptors of fixed charge and no holes. Each neutral donor emits its electron at rate γ; each pair of a free electron and an ionised donor recombines at rate rho. Na, Npa and N0a are the numbers of free electrons, ionised donors and neutral donors at which emission and capture balance, so γ = rho·Na·Npa/N0a and both total rates equal G₀ = rho·Na·Npa. With u extra free electrons, the generation rate is G = γ(N0a − u) and the recombination rate is R = rho(Na + u)(Npa + u). The relaxation time τ is defined by 1/τ = γ + rho(Na + Npa). To leading order in a large volume, the variance of the free-electron number is G₀τ. Without acceptors, y is the ionised fraction of donors. The theorems take all these variables positive.
-/

open Real

namespace FluctuationsOfTheFreeElectronNumber

/-- With u > 0 extra free electrons, the net generation rate is G − R = −u/τ − rho·u². -/
theorem generation_minus_recombination_rate (u rho Na Npa N0a : ℝ) (hu : 0 < u) (hrho : 0 < rho) (hNa : 0 < Na) (hNpa : 0 < Npa)
    (hN0a : 0 < N0a) :
    rho * Na * Npa / N0a * (N0a - u) - rho * (Na + u) * (Npa + u) = (-u) * (rho * Na * Npa / N0a + rho * (Na + Npa)) - rho * u ^ 2 := by
  field_simp
  ring

/-- For u > 0, the changes of u² in one emission and in one capture, weighted by the rates G and R, add up to 2G₀ − 2u²/τ + [rho(Na + Npa) − γ]u + rho·u² − 2·rho·u³. -/
theorem rate_weighted_change_of_squared_deviation (u rho Na Npa N0a : ℝ) (hu : 0 < u) (hrho : 0 < rho) (hNa : 0 < Na) (hNpa : 0 < Npa)
    (hN0a : 0 < N0a) :
    ((u + 1) ^ 2 - u ^ 2) * rho * Na * Npa / N0a * (N0a - u) + ((u - 1) ^ 2 - u ^ 2) * rho * (Na + u) * (Npa + u) = 2 * rho * Na * Npa - 2 * u ^ 2 * (rho * Na * Npa / N0a + rho * (Na + Npa)) + (rho * (Na + Npa) - rho * Na * Npa / N0a) * u + rho * u ^ 2 - 2 * rho * u ^ 3 := by
  field_simp
  ring

/-- The balance rate G₀, divided by the derivative of the net recombination rate R − G with respect to u at u = 0, equals (1/Na + 1/Npa + 1/N0a)⁻¹. -/
theorem balance_rate_over_restoring_slope_eq_inverse_sum_of_reciprocals (rho Na Npa N0a : ℝ) (hrho : 0 < rho) (hNa : 0 < Na) (hNpa : 0 < Npa) (hN0a : 0 < N0a)
    (hne : deriv (fun u ↦ rho * (Na + u) * (Npa + u) - rho * Na * Npa / N0a * (N0a - u)) 0 ≠ 0) :
    rho * Na * Npa / deriv (fun u ↦ rho * (Na + u) * (Npa + u) - rho * Na * Npa / N0a * (N0a - u)) 0 = 1 / (1 / Na + 1 / Npa + 1 / N0a) := by
  have hder : HasDerivAt (fun u ↦ rho * (Na + u) * (Npa + u) - rho * Na * Npa / N0a * (N0a - u)) _ 0 :=
    ((((hasDerivAt_id' _).const_add Na).const_mul rho).fun_mul ((hasDerivAt_id' _).const_add Npa)).fun_sub (((hasDerivAt_id' _).const_sub N0a).const_mul (rho * Na * Npa / N0a))
  rw [hder.deriv]
  grind

/-- Without acceptors, the large-volume variance per donor, (1/y + 1/y + 1/(1 − y))⁻¹, divided by the Poisson value per donor, y, equals (1 − y)/(2 − y), provided the denominators are nonzero. -/
theorem variance_to_poisson_ratio_without_acceptors (y : ℝ) (hy : 0 < y) (hne : 1 / y + 1 / y + 1 / (1 - y) ≠ 0) (hne1 : 1 - y ≠ 0)
    (hne2 : 2 - y ≠ 0) :
    1 / (1 / y + 1 / y + 1 / (1 - y)) / y = (1 - y) / (2 - y) := by
  grind

/-- The reciprocal of Npa·N0a/(Npa + N0a), the binomial expression for the variance of the number of electrons bound to independent donors, equals 1/Npa + 1/N0a. -/
theorem reciprocal_of_binomial_donor_variance (Npa N0a : ℝ) (hNpa : 0 < Npa) (hN0a : 0 < N0a) :
    1 / (Npa * N0a / (Npa + N0a)) = 1 / Npa + 1 / N0a := by
  field_simp
  ring

end FluctuationsOfTheFreeElectronNumber
